import Mathlib

/-!
# Triode current of a square-law inverter: antiderivative and completed square

After an upward input step, an inverter's output voltage V falls from the supply voltage V_DD as a constant load capacitance C discharges through an n-channel transistor; the p-channel transistor is off. The n-channel device has threshold V_T, with 0 < V_T < V_DD, and overdrive V_o = V_DD − V_T. In the square-law model with constant k, its current is I = k·V_o²/2 for V ≥ V_o (saturation) and I = k·(V_o·V − V²/2) for V < V_o (triode). Since C·dV/dt = −I, the half-swing delay is C times the integral of 1/I over V from V_DD/2 to V_DD.

In the theorems, x is the output voltage V and y is the overdrive V_o. Thus y·x − x²/2 is the triode current expression divided by k, and y²/2 is the saturation current divided by k. The function log is the natural logarithm.
-/

open Real

namespace TriodeCurrentOfASquareLaw

/-- For positive V and V_o, with 2V_o − V and V_o·V − V²/2 both nonzero, the derivative of log(V/(2V_o − V))/V_o with respect to the output voltage V is 1/(V_o·V − V²/2). -/
theorem antiderivative_of_reciprocal_triode_expression (x y : ℝ) (hx : 0 < x) (hy : 0 < y) (hne : 2 * y - x ≠ 0) (hne1 : y * x - x ^ 2 / 2 ≠ 0) :
    deriv (fun x ↦ log (x / (2 * y - x)) / y) x = 1 / (y * x - x ^ 2 / 2) := by
  have hder : HasDerivAt (fun x ↦ log (x / (2 * y - x)) / y) _ x :=
    (((hasDerivAt_id' _).fun_div ((hasDerivAt_id' _).const_sub (2 * y)) hne).log (by positivity)).div_const y
  rw [hder.deriv]
  field_simp
  ring

/-- For positive V and V_o, the triode current expression divided by k, V_o·V − V²/2, equals (V_o² − (V − V_o)²)/2, that is, the saturation current divided by k minus (V − V_o)²/2. -/
theorem triode_expression_eq_saturation_minus_square (x y : ℝ) (hx : 0 < x) (hy : 0 < y) :
    y * x - x ^ 2 / 2 = (y ^ 2 - (x - y) ^ 2) / 2 := by
  ring

end TriodeCurrentOfASquareLaw
